import Mathlib

/-!
# Green function of a cut alternating chain: algebraic steps toward the Shockley criterion

Each atom j of a chain carries two orthonormal hybrids aⱼ, bⱼ of energy zero. The coupling s = V₁ joins aⱼ and bⱼ, and t = V₂ joins bⱼ and aⱼ₊₁. Deleting b₀ leaves a semi-infinite chain with dangling hybrid a₁ and Green function G at energy z.

The symbol zsq is z², and lam is the factor λ per atom in the Green function, satisfying z² = V₁² + V₂² + V₁V₂(λ + 1/λ). Sx is S = V₁V₂(1/λ − λ). The variable y replaces the Bloch factor exp(ik) in the infinite chain's resolvent denominator, z² − V₁² − V₂² − 2V₁V₂ cos k.

The cut gives G(a₁,a₁) = [z² − (V₂ + V₁λ)²]/(zS) and G(b₁,a₁) = [V₁ + V₂λ − λ(V₂ + V₁λ)]/S, taken as given here. The theorems are algebraic identities in real variables, with s, t, lam and y positive.
-/

open Real

namespace GreenFunctionOfACutAlternating

/-- For positive V₁, V₂, λ and y, with z² = V₁² + V₂² + V₁V₂(λ + 1/λ), the denominator z² − V₁² − V₂² − V₁V₂(y + 1/y) equals −V₁V₂(y − λ)(y − 1/λ)/y. -/
theorem resolvent_denominator_factorises (s t y lam zsq : ℝ) (hs : 0 < s) (ht : 0 < t) (hy : 0 < y) (hlam : 0 < lam)
    (ezsq : zsq = s ^ 2 + t ^ 2 + s * t * (lam + 1 / lam)) :
    zsq - s ^ 2 - t ^ 2 - s * t * (y + 1 / y) = (-s) * t * (y - lam) * (y - 1 / lam) / y := by
  subst ezsq
  field_simp
  ring

/-- For positive V₁, V₂ and λ, the squared energy z² = V₁² + V₂² + V₁V₂(λ + 1/λ) equals (V₂ + V₁λ)(V₂ + V₁/λ). -/
theorem energy_squared_factorises (s t lam zsq : ℝ) (hs : 0 < s) (ht : 0 < t) (hlam : 0 < lam)
    (ezsq : zsq = s ^ 2 + t ^ 2 + s * t * (lam + 1 / lam)) :
    zsq = (t + s * lam) * (t + s / lam) := by
  subst ezsq
  field_simp
  ring

/-- For positive V₁, V₂ and λ, with z² = V₁² + V₂² + V₁V₂(λ + 1/λ) and S = V₁V₂(1/λ − λ) nonzero, the expression [z² − (V₂ + V₁λ)²]/S for z·G(a₁,a₁) equals 1 + V₁λ/V₂. -/
theorem dangling_hybrid_green_factor_simplifies (s t lam Sx zsq : ℝ) (hs : 0 < s) (ht : 0 < t) (hlam : 0 < lam) (hne : Sx ≠ 0)
    (eSx : Sx = s * t * (1 / lam - lam))
    (ezsq : zsq = s ^ 2 + t ^ 2 + s * t * (lam + 1 / lam)) :
    (zsq - (t + s * lam) ^ 2) / Sx = 1 + s * lam / t := by
  subst ezsq eSx
  grind

/-- For positive V₁, V₂ and λ, with S = V₁V₂(1/λ − λ) nonzero, the expression [V₁ + V₂λ − λ(V₂ + V₁λ)]/S for G(b₁,a₁) equals λ/V₂. -/
theorem inward_hybrid_green_element_simplifies (s t lam Sx : ℝ) (hs : 0 < s) (ht : 0 < t) (hlam : 0 < lam) (hne : Sx ≠ 0)
    (eSx : Sx = s * t * (1 / lam - lam)) :
    (s + t * lam - lam * (t + s * lam)) / Sx = lam / t := by
  subst eSx
  grind

end GreenFunctionOfACutAlternating
